import Mathlib

/-!
# Steady temperature profiles and contraction limit of a heated plasma channel

Gas in a cylindrical plasma channel of radius R is heated at fixed pressure and field and cooled by conduction (constant conductivity k) to a wall at temperature T_w. The heating per volume is q_w·(T/T_w)^mm, with wall value q_w and constant power mm. With the dimensionless temperature rise u = mm·(T−T_w)/T_w, it equals q_w·exp(mm·log(1+u/mm)). Linearizing the exponent about u = 0 gives the exponential model, with heating q_w·exp(u).

The following results of this model are taken as given. Its steady profiles are u = 2·log((1+b)/(1+b·x²)), where x is the distance from the axis divided by R. The profile parameter b > 0 is tied to the heating strength δ = mm·q_w·R²/(k·T_w) by δ = 8b/(1+b)². The dimensionless outward heat flow per unit length is −x·du/dx. The fraction of the heating power released inside radius x is (1+b)·x²/(1+b·x²).
-/

open Real

namespace SteadyTemperatureProfilesAndContractionLimit

/-- For mm > 0, the exponent mm·log(1+u/mm) of the power-law heating has derivative 1 with respect to u at the wall temperature, u = 0. -/
theorem heating_exponent_has_unit_slope_at_wall_temperature (mm : ℝ) (hmm : 0 < mm) :
    deriv (fun u ↦ mm * log (1 + u / mm)) 0 = 1 := by
  have hder : HasDerivAt (fun u ↦ mm * log (1 + u / mm)) _ 0 :=
    ((((hasDerivAt_id' _).div_const mm).const_add 1).log (by positivity)).const_mul mm
  rw [hder.deriv]
  field_simp
  ring

/-- For the profile u = 2·log((1+b)/(1+b·x²)) with b > 0, the dimensionless outward heat flow −x·du/dx at a radius x > 0 equals 4b·x²/(1+b·x²). -/
theorem heat_flow_of_steady_profile (x b : ℝ) (hx : 0 < x) (hb : 0 < b) :
    (-x) * deriv (fun x ↦ 2 * log ((1 + b) / (1 + b * x ^ 2))) x = 4 * b * x ^ 2 / (1 + b * x ^ 2) := by
  have hder : HasDerivAt (fun x ↦ 2 * log ((1 + b) / (1 + b * x ^ 2))) _ x :=
    (((hasDerivAt_const _ (1 + b)).fun_div ((((hasDerivAt_id' _).fun_pow 2).const_mul b).const_add 1) (by positivity)).log (by positivity)).const_mul 2
  rw [hder.deriv]
  field_simp
  ring

/-- For b > 0, the difference between 2 and the heating strength δ = 8b/(1+b)² is twice the square of (1−b)/(1+b). -/
theorem two_minus_heating_strength_eq_twice_square (b : ℝ) (hb : 0 < b) :
    2 - 8 * b / (1 + b) ^ 2 = 2 * ((1 - b) / (1 + b)) ^ 2 := by
  field_simp
  ring

/-- For b > 0, the enclosed fraction of the heating power, (1+b)·x²/(1+b·x²), equals 1/2 at the dimensionless radius x = 1/√(2+b). -/
theorem power_fraction_eq_half_at_half_power_radius (b : ℝ) (hb : 0 < b) :
    (1 + b) * (1 / √(2 + b)) ^ 2 / (1 + b * (1 / √(2 + b)) ^ 2) = 1 / 2 := by
  field_simp
  rw [Real.sq_sqrt (by positivity)]
  ring

end SteadyTemperatureProfilesAndContractionLimit
